import Mathlib

/-!
# Copper depletion in a plated via: values at the floor, mouth and sidewall

Copper is plated in a cylindrical via of radius Rs and depth Ls; x is height above the floor. Ions move only by diffusion, with coefficient Ds, from uniform concentration c₀. The sidewall carries constant current density i, the floor bs·i. The sidewall acts on the cross-sectional mean concentration as a sink Ss = 2i/(nF·Rs), with charge number n and Faraday constant F.

The deficit u (c₀ minus this mean) obeys ∂u/∂t = Ds·∂²u/∂x² + Ss, with −Ds·∂u/∂x = bs·Ss·Rs/2 at the floor and u = 0 at the mouth (x = Ls). The expressions for the steady deficit, the Laplace transform of u in time, and the radial profile at distance r from the axis are taken as given. The Laplace variable is s = Ds·q². All parameters are positive.
-/

open Real

namespace CopperDepletionInAPlatedVia

/-- For the steady deficit u = Ss/(2·Ds)·(Ls² − x² + bs·Rs·(Ls − x)), the quantity −Ds·∂u/∂x at the floor equals bs·Ss·Rs/2, the flux of copper consumed there. -/
theorem steady_deficit_meets_floor_flux_condition (Rs Ls Ds Ss bs : ℝ) (hRs : 0 < Rs) (hLs : 0 < Ls) (hDs : 0 < Ds) (hSs : 0 < Ss)
    (hbs : 0 < bs) :
    (-Ds) * deriv (fun x ↦ Ss / (2 * Ds) * (Ls ^ 2 - x ^ 2 + bs * Rs * (Ls - x))) 0 = bs * Ss * Rs / 2 := by
  have hder : HasDerivAt (fun x ↦ Ss / (2 * Ds) * (Ls ^ 2 - x ^ 2 + bs * Rs * (Ls - x))) _ 0 :=
    ((((hasDerivAt_id' _).fun_pow 2).const_sub (Ls ^ 2)).fun_add (((hasDerivAt_id' _).const_sub Ls).const_mul (bs * Rs))).const_mul (Ss / (2 * Ds))
  rw [hder.deriv]
  field_simp
  ring

/-- The expression for the steady deficit is zero at the mouth, x = Ls. The equation is written with 1 added to both sides. -/
theorem steady_deficit_vanishes_at_mouth (Rs Ls Ds Ss bs : ℝ) (hRs : 0 < Rs) (hLs : 0 < Ls) (hDs : 0 < Ds) (hSs : 0 < Ss)
    (hbs : 0 < bs) :
    Ss / (2 * Ds) * (Ls ^ 2 - Ls ^ 2 + bs * Rs * (Ls - Ls)) + 1 = 1 := by
  ring

/-- For the expression û for the Laplace-transformed deficit, −Ds·∂û/∂x at the floor equals bs·Ss·Rs/(2·Ds·q²), the constant floor flux divided by the Laplace variable s. -/
theorem laplace_deficit_meets_floor_flux_condition (Rs Ls Ds Ss q bs : ℝ) (hRs : 0 < Rs) (hLs : 0 < Ls) (hDs : 0 < Ds) (hSs : 0 < Ss)
    (hq : 0 < q) (hbs : 0 < bs) :
    (-Ds) * deriv (fun x ↦ Ss / (Ds * q ^ 2) ^ 2 * (1 - cosh (q * x) / cosh (q * Ls)) + bs * Ss * Rs / (2 * Ds * q * Ds * q ^ 2) * sinh (q * (Ls - x)) / cosh (q * Ls)) 0 = bs * Ss * Rs / (2 * Ds * q ^ 2) := by
  have hder : HasDerivAt (fun x ↦ Ss / (Ds * q ^ 2) ^ 2 * (1 - cosh (q * x) / cosh (q * Ls)) + bs * Ss * Rs / (2 * Ds * q * Ds * q ^ 2) * sinh (q * (Ls - x)) / cosh (q * Ls)) _ 0 :=
    (((((hasDerivAt_id' _).const_mul q).cosh.div_const (cosh (q * Ls))).const_sub 1).const_mul (Ss / (Ds * q ^ 2) ^ 2)).fun_add (((((hasDerivAt_id' _).const_sub Ls).const_mul q).sinh.const_mul (bs * Ss * Rs / (2 * Ds * q * Ds * q ^ 2))).div_const (cosh (q * Ls)))
  rw [hder.deriv]
  simp only [Real.sinh_eq, Real.cosh_eq, Real.tanh_eq_sinh_div_cosh]
  field_simp
  ring

/-- The expression for the Laplace-transformed deficit is zero at the mouth, x = Ls. The equation is written with 1 added to both sides. -/
theorem laplace_deficit_vanishes_at_mouth (Rs Ls Ds Ss q bs : ℝ) (hRs : 0 < Rs) (hLs : 0 < Ls) (hDs : 0 < Ds) (hSs : 0 < Ss)
    (hq : 0 < q) (hbs : 0 < bs) :
    Ss / (Ds * q ^ 2) ^ 2 * (1 - cosh (q * Ls) / cosh (q * Ls)) + bs * Ss * Rs / (2 * Ds * q * Ds * q ^ 2) * sinh (q * (Ls - Ls)) / cosh (q * Ls) + 1 = 1 := by
  simp only [Real.sinh_eq, Real.cosh_eq, Real.tanh_eq_sinh_div_cosh]
  field_simp
  ring

/-- The parabolic profile −Ss/(4·Ds)·(r² − Rs²/2), which describes the local concentration minus the cross-sectional mean after radial transients have decayed, equals −Ss·Rs²/(8·Ds) at the sidewall, r = Rs. -/
theorem parabolic_radial_profile_at_sidewall (Rs Ds Ss : ℝ) (hRs : 0 < Rs) (hDs : 0 < Ds) (hSs : 0 < Ss) :
    (-Ss) / (4 * Ds) * (Rs ^ 2 - Rs ^ 2 / 2) = (-Ss) * Rs ^ 2 / (8 * Ds) := by
  ring

end CopperDepletionInAPlatedVia
